import Mathlib

/-!
# Cell density of tapered 3D NAND holes as a function of layer count

Holes in a 3D NAND stack sit on a square grid and carry one cell per layer. Each is a truncated cone with bottom diameter d and sidewall angle θ > 0 from the vertical, widening upwards; d and θ are assumed independent of the layer count. With layer pitch h and minimum wall thickness w, the tightest hole pitch is A + B·Y, where Y is the layer count, treated as continuous, A = d + w is the taper-free pitch, and B = 2h tan θ is the pitch increase per layer. The number of cells per area, Y/(A + B·Y)², peaks at the optimal layer count A/B. The symbol x is the layer count divided by A/B. The symbols dA and dB are errors in A and B, propagated to first order; log is the natural logarithm. A, B, Y and x are positive.
-/

open Real

namespace CellDensityOfTaperedDNand

/-- The derivative of the cell density Y/(A + B·Y)² with respect to the layer count Y is (A − B·Y)/(A + B·Y)³. -/
theorem deriv_cell_density_wrt_layer_count (A B Y : ℝ) (hA : 0 < A) (hB : 0 < B) (hY : 0 < Y) :
    deriv (fun Y ↦ Y / (A + B * Y) ^ 2) Y = (A - B * Y) / (A + B * Y) ^ 3 := by
  have hder : HasDerivAt (fun Y ↦ Y / (A + B * Y) ^ 2) _ Y :=
    (hasDerivAt_id' _).fun_div ((((hasDerivAt_id' _).const_mul B).const_add A).fun_pow 2) (by positivity)
  rw [hder.deriv]
  field_simp
  ring

/-- At the layer count A/B, the hole pitch is 2A, twice its taper-free value. -/
theorem pitch_at_optimum_eq_twice_taper_free_pitch (A B : ℝ) (hA : 0 < A) (hB : 0 < B) :
    A + B * (A / B) = 2 * A := by
  field_simp
  ring

/-- At the layer count A/B, the cell density is 1/(4AB). -/
theorem cell_density_at_optimum (A B : ℝ) (hA : 0 < A) (hB : 0 < B) :
    A / B / (A + B * (A / B)) ^ 2 = 1 / (4 * A * B) := by
  field_simp
  ring

/-- The first-order change of log(A/B), the relative error of the optimal layer count, is (dA − (A/B)·dB)/A. This is the error of the pitch line extrapolated to the layer count −A/B, divided by A. -/
theorem first_order_relative_error_of_optimal_layer_count (A B dA dB : ℝ) (hA : 0 < A) (hB : 0 < B) :
    deriv (fun A ↦ log (A / B)) A * dA + deriv (fun B ↦ log (A / B)) B * dB = (dA - A / B * dB) / A := by
  have hder1 : HasDerivAt (fun A ↦ log (A / B)) _ A :=
    ((hasDerivAt_id' _).div_const B).log (by positivity)
  have hder2 : HasDerivAt (fun B ↦ log (A / B)) _ B :=
    ((hasDerivAt_const _ A).fun_div (hasDerivAt_id' _) (by positivity)).log (by positivity)
  rw [hder1.deriv, hder2.deriv]
  field_simp
  ring

/-- The first-order change of log(1/(4AB)), the relative error of the peak density, is −(dA + (A/B)·dB)/A. This is minus the error of the pitch at the layer count A/B, divided by A. -/
theorem first_order_relative_error_of_peak_density (A B dA dB : ℝ) (hA : 0 < A) (hB : 0 < B) :
    deriv (fun A ↦ log (1 / (4 * A * B))) A * dA + deriv (fun B ↦ log (1 / (4 * A * B))) B * dB = (-(dA + A / B * dB)) / A := by
  have hder1 : HasDerivAt (fun A ↦ log (1 / (4 * A * B))) _ A :=
    ((hasDerivAt_const _ 1).fun_div (((hasDerivAt_id' _).const_mul 4).mul_const B) (by positivity)).log (by positivity)
  have hder2 : HasDerivAt (fun B ↦ log (1 / (4 * A * B))) _ B :=
    ((hasDerivAt_const _ 1).fun_div ((hasDerivAt_id' _).const_mul (4 * A)) (by positivity)).log (by positivity)
  rw [hder1.deriv, hder2.deriv]
  field_simp
  ring

/-- At the layer count x·A/B, the cell density divided by the peak value 1/(4AB) is 4x/(1 + x)². -/
theorem density_ratio_at_scaled_layer_count (A B x : ℝ) (hA : 0 < A) (hB : 0 < B) (hx : 0 < x) :
    x * A / B / (A + B * (x * A / B)) ^ 2 * 4 * A * B = 4 * x / (1 + x) ^ 2 := by
  field_simp

/-- The density ratio 4x/(1 + x)² falls short of 1 by exactly ((1 − x)/(1 + x))². -/
theorem density_ratio_eq_one_sub_square (x : ℝ) (hx : 0 < x) :
    4 * x / (1 + x) ^ 2 = 1 - ((1 - x) / (1 + x)) ^ 2 := by
  field_simp
  ring

end CellDensityOfTaperedDNand
